import Mathlib

/-!
# Penetration and mean capture exponents of an electret filter with patchy charge

An electret air filter captures charged particles with oppositely charged fibres. A region of the filter transmits the fraction exp(−K) of its particles, with K = b + a·q/v. Here q is the local fibre charge divided by its mean, v is the local air speed divided by its area mean, b is the exponent of mechanical capture, and a is the exponent of electrical capture at q = v = 1.

Two charge patterns are considered. In the first, v = 1 everywhere and q follows a gamma distribution with mean 1 and standard deviation r, for which the average of exp(−a·q) is taken as (1 + r²a)^(−1/r²). In the second, half the area has q = 1 − r and v = 1 + d, and the other half has q = 1 + r and v = 1 − d.
-/

open Real

namespace PenetrationAndMeanCaptureExponentsOf

/-- For gamma-distributed fibre charge, the logarithm of the average of exp(−a·q) has the derivative −1/(1 + r²a) with respect to a. -/
theorem deriv_log_gamma_electrical_transmission (a r : ℝ) (ha : 0 < a) (hr : 0 < r) :
    deriv (fun a ↦ (-log (1 + r ^ 2 * a)) / r ^ 2) a = (-1) / (1 + r ^ 2 * a) := by
  have hder : HasDerivAt (fun a ↦ (-log (1 + r ^ 2 * a)) / r ^ 2) _ a :=
    ((((hasDerivAt_id' _).const_mul (r ^ 2)).const_add 1).log (by positivity)).fun_neg.div_const (r ^ 2)
  rw [hder.deriv]
  field_simp

/-- For the two-halves pattern, the mean of the capture exponent weighted by air flow is a + b. -/
theorem flow_weighted_mean_exponent_eq (a b r d : ℝ) (ha : 0 < a) (hb : 0 < b) (hr : 0 < r) (hd : 0 < d) (hne : 1 - d ≠ 0) :
    ((1 + d) * (b + a * (1 - r) / (1 + d)) + (1 - d) * (b + a * (1 + r) / (1 - d))) / 2 = a + b := by
  field_simp
  ring

/-- For the two-halves pattern, the mean of the capture exponent weighted by area is b + a(1 + r·d)/(1 − d²). -/
theorem area_mean_exponent_eq (a b r d : ℝ) (ha : 0 < a) (hb : 0 < b) (hr : 0 < r) (hd : 0 < d) (hne : 1 - d ≠ 0)
    (hne1 : 1 - d ^ 2 ≠ 0) :
    (b + a * (1 - r) / (1 + d) + (b + a * (1 + r) / (1 - d))) / 2 = b + a * (1 + r * d) / (1 - d ^ 2) := by
  field_simp
  ring

end PenetrationAndMeanCaptureExponentsOf
